import Mathlib

/-!
# A Gaussian with a power prefactor for the internuclear distance

A diatomic bond (atomic units, reduced mass μ) is described by f(r) = r^(2m)·exp(−ar²). Here r is the internuclear distance (x in the first theorem), m > 0 is half the power, and a > 0 is the Gaussian exponent. Around the peak r₀ = √(m/a), f is a displaced Gaussian times a correction: f(r) = f(r₀)·exp(−2a(r−r₀)²)·exp(2m·g(ξ)), with ξ = (r−r₀)/r₀ and g(ξ) = ln(1+ξ)−ξ+ξ²/2. The variable y = |r−r₀|/σ is the distance from the peak in units of the width σ = 1/√(8a), so |ξ| = y/√(8m).

The following are taken as given: the bound |g(ξ)| ≤ |ξ|³/(3(1−|ξ|)) for |ξ| < 1; the moments ⟨r²⟩ = (4m+3)/(4a) and ⟨r⁻²⟩ = 4a/(4m+1) of the normalised radial density proportional to r²f²; and the relation 2μT = (2m+1)²⟨r⁻²⟩−4a(2m+1)+4a²⟨r²⟩ for the mean kinetic energy T.
-/

open Real

namespace AGaussianWithAPowerPrefactor

/-- At the internuclear distance x = √(m/a), the terms 2m·ln x and a·x², whose difference is ln f, have equal derivatives with respect to x. -/
theorem log_amplitude_slopes_balance_at_peak (a m : ℝ) (ha : 0 < a) (hm : 0 < m) :
    deriv (fun x ↦ 2 * m * log x) (√(m / a)) = deriv (fun x ↦ a * x ^ 2) (√(m / a)) := by
  have hder1 : HasDerivAt (fun x ↦ 2 * m * log x) _ (√(m / a)) :=
    ((hasDerivAt_id' _).log (by positivity)).const_mul (2 * m)
  have hder2 : HasDerivAt (fun x ↦ a * x ^ 2) _ (√(m / a)) :=
    ((hasDerivAt_id' _).fun_pow 2).const_mul a
  rw [hder1.deriv, hder2.deriv]
  grind

/-- At |ξ| = y/√(8m), with y > 0 and y ≠ √(8m), the expression 2m·|ξ|³/(3(1−|ξ|)) from the bound on the correction exponent 2m·g equals y³/(12(√(8m)−y)). -/
theorem correction_bound_rewritten_in_width_units (m y : ℝ) (hm : 0 < m) (hy : 0 < y) (hne : 3 * (1 - y / √(8 * m)) ≠ 0)
    (hne1 : 12 * (√(8 * m) - y) ≠ 0) :
    2 * m * (y / √(8 * m)) ^ 3 / (3 * (1 - y / √(8 * m))) = y ^ 3 / (12 * (√(8 * m) - y)) := by
  field_simp
  rw [Real.sq_sqrt (by positivity)]
  ring

/-- With ⟨r⁻²⟩ = 4a/(4m+1) and ⟨r²⟩ = (4m+3)/(4a) inserted, the expression (2m+1)²⟨r⁻²⟩ − 4a(2m+1) + 4a²⟨r²⟩ for 2μT simplifies to a(8m+3)/(4m+1). -/
theorem kinetic_energy_moment_sum_closed_form (a m : ℝ) (ha : 0 < a) (hm : 0 < m) :
    (2 * m + 1) ^ 2 * 4 * a / (4 * m + 1) - 4 * a * (2 * m + 1) + 4 * a ^ 2 * (4 * m + 3) / (4 * a) = a * (8 * m + 3) / (4 * m + 1) := by
  field_simp
  ring

end AGaussianWithAPowerPrefactor
